import Mathlib

/-!
# Rotational revivals of a linear rotor: line frequencies and spin-weight contrast

A short laser pulse aligns collision-free linear molecules, and the alignment recurs as a sum of lines, each from a pair of rotational levels J and J+2. The level energies are taken as E_J = h[Bs·J(J+1) − Ds·J²(J+1)²]. Here Bs = cB and Ds = cD are the rotational and centrifugal distortion constants in frequency units (B and D in wavenumbers, c the speed of light), both positive. J is the rotational quantum number, treated as a real variable, and nuJ = (E_{J+2} − E_J)/h is the frequency of line J.

The symbol rs is the positive ratio g_e/g_o of the nuclear-spin weights of even and odd levels. At the quarter revival, even and odd lines oppose each other. If their summed amplitudes differed by spin weights alone, the relative amplitude there would be the contrast (g_e − g_o)/(g_e + g_o) = (rs − 1)/(rs + 1).
-/

open Real

namespace RotationalRevivalsOfALinearRotor

/-- The frequency of the line between levels J and J+2 is nuJ = (4J + 6)[Bs − 2Ds(J² + 3J + 3)]. -/
theorem line_frequency_with_centrifugal_distortion (J Bs Ds nuJ : ℝ) (hBs : 0 < Bs) (hDs : 0 < Ds)
    (enuJ : nuJ = Bs * ((J + 2) * (J + 3) - J * (J + 1)) - Ds * ((J + 2) ^ 2 * (J + 3) ^ 2 - J ^ 2 * (J + 1) ^ 2)) :
    nuJ = (4 * J + 6) * (Bs - 2 * Ds * (J ^ 2 + 3 * J + 3)) := by
  subst enuJ
  ring

/-- The derivative of the contrast (rs − 1)/(rs + 1) with respect to the spin-weight ratio rs is 2/(rs + 1)². -/
theorem derivative_of_spin_weight_contrast (rs : ℝ) (hrs : 0 < rs) :
    deriv (fun rs ↦ (rs - 1) / (rs + 1)) rs = 2 / (rs + 1) ^ 2 := by
  have hder : HasDerivAt (fun rs ↦ (rs - 1) / (rs + 1)) _ rs :=
    ((hasDerivAt_id' _).sub_const 1).fun_div ((hasDerivAt_id' _).add_const 1) (by positivity)
  rw [hder.deriv]
  ring

/-- The frequency of line J+1 minus that of line J is 4Bs[1 − (2Ds/Bs)(1 + 3(J + 2)²)]. -/
theorem spacing_of_neighbouring_lines (J Bs Ds nuJ : ℝ) (hBs : 0 < Bs) (hDs : 0 < Ds)
    (enuJ : nuJ = Bs * ((J + 2) * (J + 3) - J * (J + 1)) - Ds * ((J + 2) ^ 2 * (J + 3) ^ 2 - J ^ 2 * (J + 1) ^ 2)) :
    Bs * ((J + 1 + 2) * (J + 1 + 3) - (J + 1) * (J + 1 + 1)) - Ds * ((J + 1 + 2) ^ 2 * (J + 1 + 3) ^ 2 - (J + 1) ^ 2 * (J + 1 + 1) ^ 2) - nuJ = 4 * Bs * (1 - 2 * Ds / Bs * (1 + 3 * (J + 2) ^ 2)) := by
  subst enuJ
  field_simp
  ring

end RotationalRevivalsOfALinearRotor
